import Mathlib

/-!
# Axis resistivities of uniaxial grains from a random and a textured film

A polycrystal of uniaxial grains obeys Ohm's law locally, and its grain boundaries add no resistance. A grain is modelled as a sphere of radius b0 in a homogeneous medium of conductivity s. The far field F0 lies along a principal axis of the grain with conductivity sg; th is the polar angle from this axis and rr the distance from the centre.

The resistivities are pa in the basal plane, pc along the c axis and p for the randomly oriented film. Setting the orientation-averaged grain field equal to F0 gives pc = p²/(2pa − p). The ratios are q = p/pa and kq = pc/pa.

A random film gives p and a textured film gives pa. One reading of the random film contributes a1 to the fractional standard uncertainty of pc, one of the textured film b1. Reading errors are independent, and nt is the total number of readings.
-/

open Real

namespace AxisResistivitiesOfUniaxialGrainsFrom

/-- With the interior field 3·s·F0/(sg + 2s), the potentials inside and outside the sphere agree at its surface. The outside potential is that of the far field plus a dipole term with coefficient b0³ times the difference between far and interior field. -/
theorem potential_continuous_at_sphere_surface (sg s F0 b0 th : ℝ) (hsg : 0 < sg) (hs : 0 < s) (hF0 : 0 < F0) (hb0 : 0 < b0)
    (hth : 0 < th) :
    (-(3 * s * F0 / (sg + 2 * s))) * b0 * cos th = (-F0) * b0 * cos th + b0 ^ 3 * (F0 - 3 * s * F0 / (sg + 2 * s)) * cos th / b0 ^ 2 := by
  field_simp
  ring

/-- For the same potentials, conductivity times radial derivative of the potential has the same value on both sides of the sphere's surface. The normal current density is therefore continuous there. -/
theorem normal_current_continuous_at_sphere_surface (sg s F0 b0 th : ℝ) (hsg : 0 < sg) (hs : 0 < s) (hF0 : 0 < F0) (hb0 : 0 < b0)
    (hth : 0 < th) :
    sg * deriv (fun rr ↦ (-(3 * s * F0 / (sg + 2 * s))) * rr * cos th) b0 = s * deriv (fun rr ↦ (-F0) * rr * cos th + b0 ^ 3 * (F0 - 3 * s * F0 / (sg + 2 * s)) * cos th / rr ^ 2) b0 := by
  have hder1 : HasDerivAt (fun rr ↦ (-(3 * s * F0 / (sg + 2 * s))) * rr * cos th) _ b0 :=
    ((hasDerivAt_id' _).const_mul (-(3 * s * F0 / (sg + 2 * s)))).mul_const (cos th)
  have hder2 : HasDerivAt (fun rr ↦ (-F0) * rr * cos th + b0 ^ 3 * (F0 - 3 * s * F0 / (sg + 2 * s)) * cos th / rr ^ 2) _ b0 :=
    (((hasDerivAt_id' _).const_mul (-F0)).mul_const (cos th)).fun_add ((hasDerivAt_const _ (b0 ^ 3 * (F0 - 3 * s * F0 / (sg + 2 * s)) * cos th)).fun_div ((hasDerivAt_id' _).fun_pow 2) (by positivity))
  rw [hder1.deriv, hder2.deriv]
  field_simp
  ring

/-- The logarithmic derivative of pc with respect to p, at fixed pa, is (4pa − p)/(2pa − p). -/
theorem log_sensitivity_of_c_axis_resistivity_to_random_film_resistivity (p pa pc : ℝ) (hp : 0 < p) (hpa : 0 < pa) (hne : 2 * pa - p ≠ 0) (hne1 : pc ≠ 0)
    (epc : pc = p ^ 2 / (2 * pa - p)) :
    p * deriv (fun p ↦ p ^ 2 / (2 * pa - p)) p / pc = (4 * pa - p) / (2 * pa - p) := by
  subst epc
  have hder : HasDerivAt (fun p ↦ p ^ 2 / (2 * pa - p)) _ p :=
    ((hasDerivAt_id' _).fun_pow 2).fun_div ((hasDerivAt_id' _).const_sub (2 * pa)) hne
  rw [hder.deriv]
  field_simp
  ring

/-- The logarithmic derivative of pc with respect to pa, at fixed p, is −2pa/(2pa − p). -/
theorem log_sensitivity_of_c_axis_resistivity_to_basal_resistivity (p pa pc : ℝ) (hp : 0 < p) (hpa : 0 < pa) (hne : 2 * pa - p ≠ 0) (hne1 : pc ≠ 0)
    (epc : pc = p ^ 2 / (2 * pa - p)) :
    pa * deriv (fun pa ↦ p ^ 2 / (2 * pa - p)) pa / pc = (-2) * pa / (2 * pa - p) := by
  subst epc
  have hder : HasDerivAt (fun pa ↦ p ^ 2 / (2 * pa - p)) _ pa :=
    (hasDerivAt_const _ (p ^ 2)).fun_div (((hasDerivAt_id' _).const_mul 2).sub_const p) hne
  rw [hder.deriv]
  field_simp
  ring

/-- The logarithmic derivative of the anisotropy kq with respect to the ratio q is (4 − q)/(2 − q). -/
theorem log_sensitivity_of_anisotropy_to_resistivity_ratio (q kq : ℝ) (hq : 0 < q) (hne : 2 - q ≠ 0) (hne1 : kq ≠ 0) (ekq : kq = q ^ 2 / (2 - q)) :
    q * deriv (fun q ↦ q ^ 2 / (2 - q)) q / kq = (4 - q) / (2 - q) := by
  subst ekq
  have hder : HasDerivAt (fun q ↦ q ^ 2 / (2 - q)) _ q :=
    ((hasDerivAt_id' _).fun_pow 2).fun_div ((hasDerivAt_id' _).const_sub 2) hne
  rw [hder.deriv]
  field_simp
  ring

/-- The derivative of the sensitivity factor (4 − q)/(2 − q) with respect to ln q is 2q/(2 − q)². -/
theorem derivative_of_anisotropy_sensitivity_in_log_ratio (q : ℝ) (hq : 0 < q) (hne : 2 - q ≠ 0) (hne1 : (2 - q) ^ 2 ≠ 0) :
    q * deriv (fun q ↦ (4 - q) / (2 - q)) q = 2 * q / (2 - q) ^ 2 := by
  have hder : HasDerivAt (fun q ↦ (4 - q) / (2 - q)) _ q :=
    ((hasDerivAt_id' _).const_sub 4).fun_div ((hasDerivAt_id' _).const_sub 2) hne
  rw [hder.deriv]
  ring

/-- The self-consistent anisotropy kq differs from 3q − 2, the bound obtained from a uniform trial current, by 4(q − 1)²/(2 − q). -/
theorem anisotropy_minus_uniform_current_bound (q kq : ℝ) (hq : 0 < q) (hne : 2 - q ≠ 0) (ekq : kq = q ^ 2 / (2 - q)) :
    kq - (3 * q - 2) = 4 * (q - 1) ^ 2 / (2 - q) := by
  subst ekq
  field_simp
  ring

/-- The inverse of the self-consistent anisotropy, 1/kq, differs from 3/q − 2, the bound obtained from a uniform trial field, by 2(q − 1)²/q². -/
theorem inverse_anisotropy_minus_uniform_field_bound (q kq : ℝ) (hq : 0 < q) (hne : 2 - q ≠ 0) (hne1 : kq ≠ 0) (ekq : kq = q ^ 2 / (2 - q)) :
    1 / kq - (3 / q - 2) = 2 * (q - 1) ^ 2 / q ^ 2 := by
  subst ekq
  field_simp
  ring

/-- If the nt readings are divided between the random and the textured film in the ratio a1 : b1, the reading part of the variance of ln pc is (a1 + b1)²/nt. -/
theorem reading_variance_for_proportional_allocation (a1 b1 nt : ℝ) (ha1 : 0 < a1) (hb1 : 0 < b1) (hnt : 0 < nt)
    (hne : nt - nt * a1 / (a1 + b1) ≠ 0) :
    a1 ^ 2 / (nt * a1 / (a1 + b1)) + b1 ^ 2 / (nt - nt * a1 / (a1 + b1)) = (a1 + b1) ^ 2 / nt := by
  grind

end AxisResistivitiesOfUniaxialGrainsFrom
